import Mathlib

/-!
# Singlet double excitations from a closed shell: counting, contravariant amplitudes and a second-order energy block

A closed-shell determinant Φ has nocc doubly occupied orbitals (i, j) and nvir virtual orbitals (a, b), all real and orthonormal; the theorems treat nocc and nvir as positive reals. Singlet doubles are E_ai E_bj Φ, with E_ai the spin-summed excitation operator. A configuration holds one singlet if i = j or a = b, otherwise two.

ya and yb are the doubles amplitudes t(ij,ab) and t(ji,ab). Their contravariant amplitudes are 2·ya − yb and 2·yb − ya.

va and vb are the Coulomb integrals (ai|bj) and (aj|bi). For a spin-free Hamiltonian and canonical Hartree–Fock orbitals with energies ε, put D = ε_a + ε_b − ε_i − ε_j > 0. The first-order amplitudes are −va/D and −vb/D, and the block i < j, a < b contributes −2[va(2·va − vb) + vb(2·vb − va)]/D to the second-order Møller–Plesset energy.
-/

open Real

namespace SingletDoubleExcitationsFromAClosed

/-- The numbers of singlet doubles in the four cases (i = j, a = b), (i = j, a < b), (i < j, a = b) and (i < j, a < b), the last with two singlets per configuration, add up to nocc·nvir·(nocc·nvir + 1)/2, the number of unordered pairs of compound indices (ai), (bj). -/
theorem singlet_doubles_counts_sum_to_unordered_pairs (nocc nvir : ℝ) (hnocc : 0 < nocc) (hnvir : 0 < nvir) :
    nocc * nvir + nocc * nvir * (nvir - 1) / 2 + nvir * nocc * (nocc - 1) / 2 + 2 * (nocc * (nocc - 1) / 2) * (nvir * (nvir - 1) / 2) = nocc * nvir * (nocc * nvir + 1) / 2 := by
  ring

/-- The amplitude ya equals one third of the sum of twice its contravariant amplitude 2·ya − yb and the contravariant amplitude 2·yb − ya with i and j interchanged. -/
theorem amplitude_from_contravariant_amplitudes (ya yb : ℝ) :
    (2 * (2 * ya - yb) + (2 * yb - ya)) / 3 = ya := by
  ring

/-- The expression 2[va(2·va − vb) + vb(2·vb − va)], which is −D times the second-order energy of a block with i < j and a < b, equals the squared sum of the two Coulomb integrals plus three times their squared difference. -/
theorem mp2_block_numerator_eq_sum_of_squares (va vb : ℝ) :
    2 * (va * (2 * va - vb) + vb * (2 * vb - va)) = (va + vb) ^ 2 + 3 * (va - vb) ^ 2 := by
  ring

end SingletDoubleExcitationsFromAClosed
